import Mathlib

/-!
# Ion transfer across a liquid–liquid interface in a constant field

A cation crosses a layer between water and an organic liquid by steady diffusion and migration. The diffusion coefficient is uniform, activity coefficients are one, and the standard electrochemical potential falls linearly. Its total fall from the water edge to the organic edge, divided by RT, is u > 0. The distance from the water edge divided by the layer thickness is x, and kz is the diffusion coefficient divided by that thickness. The ion concentration is ca at the water edge, cb at the organic edge and prof at x; flux counts positive towards the organic liquid. The apparent transfer coefficient is au. The forward and backward rate constants are p and q, and their logarithmic mean (p − q)/ln(p/q) gives kz. The sensitivities gp and gq are the derivatives of the logarithm of this mean with respect to ln p and ln q.
-/

open Real

namespace IonTransferAcrossALiquidLiquid

/-- The exponential concentration profile satisfies the Nernst–Planck equation, with the flux given by the constant-field rate law. -/
theorem concentration_profile_satisfies_nernst_planck (x u kz ca cb flux prof : ℝ) (hx : 0 < x) (hu : 0 < u) (hkz : 0 < kz) (hca : 0 < ca)
    (hcb : 0 < cb) (hne : 1 - exp (-u) ≠ 0)
    (eflux : flux = kz * u * (ca - cb * exp (-u)) / (1 - exp (-u)))
    (eprof : prof = ca * exp (u * x) - flux / (kz * u) * (exp (u * x) - 1)) :
    (-kz) * (deriv (fun x ↦ ca * exp (u * x) - kz * u * (ca - cb * exp (-u)) / (1 - exp (-u)) / (kz * u) * (exp (u * x) - 1)) x - u * prof) = flux := by
  subst eprof eflux
  have hder : HasDerivAt (fun x ↦ ca * exp (u * x) - kz * u * (ca - cb * exp (-u)) / (1 - exp (-u)) / (kz * u) * (exp (u * x) - 1)) _ x :=
    (((hasDerivAt_id' _).const_mul u).exp.const_mul ca).fun_sub ((((hasDerivAt_id' _).const_mul u).exp.sub_const 1).const_mul (kz * u * (ca - cb * exp (-u)) / (1 - exp (-u)) / (kz * u)))
  rw [hder.deriv]
  field_simp
  ring

/-- At the water edge, x = 0, the concentration profile takes the value ca. -/
theorem concentration_profile_at_water_edge (u kz ca cb : ℝ) (hu : 0 < u) (hkz : 0 < kz) (hca : 0 < ca) (hcb : 0 < cb)
    (hne : 1 - exp (-u) ≠ 0) :
    ca * exp (u * 0) - kz * u * (ca - cb * exp (-u)) / (1 - exp (-u)) / (kz * u) * (exp (u * 0) - 1) = ca := by
  norm_num

/-- The derivative of the logarithm of the forward rate constant kz·u/(1 − e⁻ᵘ) with respect to u is 1/u − 1/(eᵘ − 1). -/
theorem transfer_coefficient_from_forward_rate_constant (u kz au : ℝ) (hu : 0 < u) (hkz : 0 < kz) (hne : exp u - 1 ≠ 0) (hne1 : 1 - exp (-u) ≠ 0)
    (eau : au = 1 / u - 1 / (exp u - 1)) :
    deriv (fun u ↦ log (kz * u / (1 - exp (-u)))) u = au := by
  subst eau
  have hder : HasDerivAt (fun u ↦ log (kz * u / (1 - exp (-u)))) _ u :=
    (((hasDerivAt_id' _).const_mul kz).fun_div ((hasDerivAt_id' _).fun_neg.exp.const_sub 1) hne1).log (by positivity)
  rw [hder.deriv]
  simp only [Real.exp_add, Real.exp_sub, Real.exp_neg]
  field_simp

/-- For unequal rate constants, the sensitivity gp of their logarithmic mean to the forward constant is p/(p − q) − 1/ln(p/q). -/
theorem log_mean_sensitivity_to_forward_rate_constant (p q gp : ℝ) (hp : 0 < p) (hq : 0 < q) (hne : log (p / q) ≠ 0) (hne1 : p - q ≠ 0)
    (egp : gp = p * deriv (fun p ↦ log ((p - q) / log (p / q))) p) :
    gp = p / (p - q) - 1 / log (p / q) := by
  subst egp
  have hder : HasDerivAt (fun p ↦ log ((p - q) / log (p / q))) _ p :=
    (((hasDerivAt_id' _).sub_const q).fun_div (((hasDerivAt_id' _).div_const q).log (by positivity)) hne).log (by positivity)
  rw [hder.deriv]
  field_simp

/-- For unequal rate constants, the sensitivity gq of their logarithmic mean to the backward constant is 1/ln(p/q) − q/(p − q). -/
theorem log_mean_sensitivity_to_backward_rate_constant (p q gq : ℝ) (hp : 0 < p) (hq : 0 < q) (hne : log (p / q) ≠ 0) (hne1 : p - q ≠ 0)
    (egq : gq = q * deriv (fun q ↦ log ((p - q) / log (p / q))) q) :
    gq = 1 / log (p / q) - q / (p - q) := by
  subst egq
  have hder : HasDerivAt (fun q ↦ log ((p - q) / log (p / q))) _ q :=
    (((hasDerivAt_id' _).const_sub p).fun_div (((hasDerivAt_const _ p).fun_div (hasDerivAt_id' _) (by positivity)).log (by positivity)) hne).log (by positivity)
  rw [hder.deriv]
  field_simp
  ring

end IonTransferAcrossALiquidLiquid
